import Mathlib

/-!
# Contact reaction of an alkyl radical with its tin-centred partner

Homolysis of a tin–carbon bond in an alkyltin-oxo cage leaves an isolated radical pair at separation r0. The separation r diffuses without forces in unbounded three-dimensional space with relative diffusion coefficient D. At the contact radius a the pair recombines irreversibly with intrinsic rate constant ka, so the density p of unreacted pairs obeys 4πa²D ∂p/∂r = ka·p there.

Here kD = 4πDa is the diffusive rate constant, lam = (1 + ka/kD)/a, and q = √(s/D) for Laplace variable s. The symbol what denotes ŵ, the Laplace transform of the recombination rate ka·p(a,t).

Two expressions from this model are taken as given. The transform of r·p is û(r) = [exp(−q|r − r0|) + B·exp(−q(r + r0 − 2a))]/(8πD·r0·q), with B = (q − lam)/(q + lam). The probability of never recombining from separation r is φ(r) = 1 − (a/r)·ka/(ka + 4πDa).
-/

open Real

namespace ContactReactionOfAnAlkylRadical

/-- The transformed recombination rate ka·û(a)/a, with both exponentials of û written out at contact, simplifies to ŵ = (ka/kD)·exp(−q(r0 − a))/(r0·(q + lam)). -/
theorem transformed_recombination_rate_from_contact_value (a r0 D ka q kD lam what : ℝ) (ha : 0 < a) (hr0 : 0 < r0) (hD : 0 < D) (hka : 0 < ka)
    (hq : 0 < q) (ekD : kD = 4 * π * D * a) (elam : lam = (1 + ka / kD) / a)
    (ewhat : what = ka / kD * exp ((-q) * (r0 - a)) / (r0 * (q + lam))) :
    ka * ((exp ((-q) * (r0 - a)) + (q - (1 + ka / (4 * π * D * a)) / a) / (q + (1 + ka / (4 * π * D * a)) / a) * exp ((-q) * (a + r0 - 2 * a))) / (8 * π * D * r0 * q)) / a = what := by
  subst ewhat elam ekD
  field_simp
  ring

/-- The escape probability φ(r) satisfies the same reactive boundary condition at contact as the pair density: 4πa²D·φ′(a) = ka·φ(a), where the prime is the derivative with respect to r. -/
theorem escape_probability_satisfies_contact_condition (a D ka : ℝ) (ha : 0 < a) (hD : 0 < D) (hka : 0 < ka) :
    4 * π * a ^ 2 * D * deriv (fun r ↦ 1 - a / r * ka / (ka + 4 * π * D * a)) a = ka * (1 - a / a * ka / (ka + 4 * π * D * a)) := by
  have hder : HasDerivAt (fun r ↦ 1 - a / r * ka / (ka + 4 * π * D * a)) _ a :=
    ((((hasDerivAt_const _ a).fun_div (hasDerivAt_id' _) (by positivity)).mul_const ka).div_const (ka + 4 * π * D * a)).const_sub 1
  rw [hder.deriv]
  field_simp
  ring

end ContactReactionOfAnAlkylRadical
